import Mathlib

/-!
# Depolarisation ratios and Placzek–Teller factors in rotational Raman scattering

A free molecule with equally, incoherently populated sublevels scatters light in second-order electric-dipole theory; final sublevels are unobserved. The linear depolarisation ratio is ρ = (5G₁+3G₂)/(10G₀+4G₂). The isotropic, antisymmetric and symmetric traceless Placzek invariants G₀, G₁, G₂ are ga, gb, gc.

A rigid linear rotor with real polarisabilities α∥, α⊥ along and across its axis has mean polarisability aa = (α∥+2α⊥)/3 and anisotropy bb = α∥−α⊥. J is the initial rotational quantum number, treated as real. bS, bQ, bO are the Placzek–Teller factors b for final levels J′ = J+2, J, J−2: the coefficients of P_J′ in the Legendre product P₂P_J. DJ is the coefficient of P_J in t²P_J(t). Their closed forms are hypotheses. The rotor has G₁=0, G₂=(2/3)·bb²·b and, for Q lines, G₀=3·aa². In the Q-line depolarisation theorem, gc instead denotes the factor bQ.
-/

open Real

namespace DepolarisationRatiosAndPlaczekTellerFactors

/-- For positive Placzek invariants, the depolarisation ratio satisfies ρ − 3/4 = 5(2G₁ − 3G₀)/(4(5G₀ + 2G₂)). -/
theorem depolarisation_ratio_sub_three_quarters (ga gb gc : ℝ) (hga : 0 < ga) (hgb : 0 < gb) (hgc : 0 < gc) :
    (5 * gb + 3 * gc) / (10 * ga + 4 * gc) - 3 / 4 = 5 * (2 * gb - 3 * ga) / (4 * (5 * ga + 2 * gc)) := by
  field_simp
  ring

/-- The numerator identity used in combining the two contributions to DJ: (J+1)²(2J−1) + J²(2J+3) = (2J+1)(2J²+2J−1). -/
theorem legendre_middle_coefficient_numerator (J : ℝ) :
    (J + 1) ^ 2 * (2 * J - 1) + J ^ 2 * (2 * J + 3) = (2 * J + 1) * (2 * J ^ 2 + 2 * J - 1) := by
  ring

/-- For nonzero denominators, the up-then-down contribution (J+1)²/((2J+1)(2J+3)) and the down-then-up contribution J²/((2J+1)(2J−1)) of the Legendre recurrence add up to DJ = (2J²+2J−1)/((2J−1)(2J+3)). -/
theorem legendre_middle_coefficient_closed_form (J DJ : ℝ) (hne : (2 * J - 1) * (2 * J + 3) ≠ 0) (hne1 : (2 * J + 1) * (2 * J + 3) ≠ 0)
    (hne2 : (2 * J + 1) * (2 * J - 1) ≠ 0)
    (eDJ : DJ = (2 * J ^ 2 + 2 * J - 1) / ((2 * J - 1) * (2 * J + 3))) :
    (J + 1) ^ 2 / ((2 * J + 1) * (2 * J + 3)) + J ^ 2 / ((2 * J + 1) * (2 * J - 1)) = DJ := by
  subst eDJ
  grind

/-- With the closed form of DJ and a nonzero denominator, (3/2)·DJ − 1/2 equals the Q-branch factor J(J+1)/((2J−1)(2J+3)). -/
theorem q_factor_from_legendre_middle_coefficient (J DJ bQ : ℝ) (hne : (2 * J - 1) * (2 * J + 3) ≠ 0)
    (eDJ : DJ = (2 * J ^ 2 + 2 * J - 1) / ((2 * J - 1) * (2 * J + 3)))
    (ebQ : bQ = J * (J + 1) / ((2 * J - 1) * (2 * J + 3))) :
    3 * DJ / 2 - 1 / 2 = bQ := by
  subst ebQ eDJ
  grind

/-- For nonzero denominators, the closed forms of the S, Q and O factors for the same initial level J add up to 1. -/
theorem placzek_teller_factors_sum_to_one (J bO bQ bS : ℝ) (hne : 2 * (2 * J + 1) * (2 * J - 1) ≠ 0)
    (hne1 : (2 * J - 1) * (2 * J + 3) ≠ 0) (hne2 : 2 * (2 * J + 1) * (2 * J + 3) ≠ 0)
    (ebO : bO = 3 * J * (J - 1) / (2 * (2 * J + 1) * (2 * J - 1)))
    (ebQ : bQ = J * (J + 1) / ((2 * J - 1) * (2 * J + 3)))
    (ebS : bS = 3 * (J + 1) * (J + 2) / (2 * (2 * J + 1) * (2 * J + 3))) :
    bS + bQ + bO = 1 := by
  subst ebS ebQ ebO
  grind

/-- For nonzero denominators, 2J+1 times the S factor for J → J+2 equals 2J+5 times the O factor for the reverse transition J+2 → J. -/
theorem degeneracy_weighted_s_factor_eq_reverse_o_factor (J bS : ℝ) (hne : 2 * (2 * J + 1) * (2 * J + 3) ≠ 0)
    (hne1 : 2 * (2 * (J + 2) + 1) * (2 * (J + 2) - 1) ≠ 0)
    (ebS : bS = 3 * (J + 1) * (J + 2) / (2 * (2 * J + 1) * (2 * J + 3))) :
    (2 * J + 1) * bS = (2 * J + 5) * (3 * (J + 2) * (J + 2 - 1) / (2 * (2 * (J + 2) + 1) * (2 * (J + 2) - 1))) := by
  subst ebS
  grind

/-- For positive mean polarisability aa, anisotropy bb and Q-branch factor gc, the depolarisation ratio with G₀ = 3·aa², G₁ = 0 and G₂ = (2/3)·bb²·gc equals 3·bb²·gc/(45·aa² + 4·bb²·gc). -/
theorem rotor_q_line_depolarisation_ratio (aa bb gc : ℝ) (haa : 0 < aa) (hbb : 0 < bb) (hgc : 0 < gc) :
    3 * (2 / 3) * bb ^ 2 * gc / (10 * 3 * aa ^ 2 + 4 * (2 / 3) * bb ^ 2 * gc) = 3 * bb ^ 2 * gc / (45 * aa ^ 2 + 4 * bb ^ 2 * gc) := by
  field_simp
  ring

end DepolarisationRatiosAndPlaczekTellerFactors
